import Mathlib

/-!
# Small-overlap slopes of the hydrogen orbital's turning angle and the Löwdin charge in a model LiH molecule

In a model LiH molecule with a closed Li 1s core, two electrons occupy a bond orbital proportional to χ_H + lv·χ_Li. Here χ_H and χ_Li are real, normalised H 1s and Li 2s orbitals with overlap sv, and lv is the mixing coefficient. The pair is replaced by the orthonormal pair φ_H, φ_Li that minimises w_H‖φ_H − χ_H‖² + w_Li‖φ_Li − χ_Li‖², with positive weights in the ratio rv = w_Li/w_H. The hydrogen orbital thereby turns through the angle arctan(rv·sv/(1 + rv·√(1 − sv²))), in radians. The charge on lithium, in elementary charges, is 1 minus the electron population of φ_Li. For equal weights (Löwdin orthogonalisation) it is √(1 − sv²)·(1 − lv²)/(1 + 2·lv·sv + lv²). The theorems take these two expressions as given and differentiate them with respect to sv at sv = 0.
-/

open Real

namespace SmallOverlapSlopesOfTheHydrogen

/-- At a fixed weight ratio rv > 0, the derivative of the hydrogen orbital's turning angle with respect to the overlap is rv/(1 + rv) at zero overlap. -/
theorem hydrogen_turning_angle_slope_at_zero_overlap (rv : ℝ) (hrv : 0 < rv) (hne : 1 + rv * √(1 - 0 ^ 2) ≠ 0) :
    deriv (fun sv ↦ arctan (rv * sv / (1 + rv * √(1 - sv ^ 2)))) 0 = rv / (1 + rv) := by
  have hder : HasDerivAt (fun sv ↦ arctan (rv * sv / (1 + rv * √(1 - sv ^ 2)))) _ 0 :=
    (((hasDerivAt_id' _).const_mul rv).fun_div ((((((hasDerivAt_id' _).fun_pow 2).const_sub 1).sqrt (by positivity)).const_mul rv).const_add 1) (by positivity)).arctan
  rw [hder.deriv]
  field_simp
  ring

/-- At a fixed mixing coefficient lv > 0, the derivative of the Löwdin charge on lithium with respect to the overlap is −2·lv·(1 − lv²)/(1 + lv²)² at zero overlap. -/
theorem lowdin_lithium_charge_slope_at_zero_overlap (lv : ℝ) (hlv : 0 < lv) (hne : 1 + 2 * lv * 0 + lv ^ 2 ≠ 0) :
    deriv (fun sv ↦ √(1 - sv ^ 2) * (1 - lv ^ 2) / (1 + 2 * lv * sv + lv ^ 2)) 0 = (-2) * lv * (1 - lv ^ 2) / (1 + lv ^ 2) ^ 2 := by
  have hder : HasDerivAt (fun sv ↦ √(1 - sv ^ 2) * (1 - lv ^ 2) / (1 + 2 * lv * sv + lv ^ 2)) _ 0 :=
    (((((hasDerivAt_id' _).fun_pow 2).const_sub 1).sqrt (by positivity)).mul_const (1 - lv ^ 2)).fun_div ((((hasDerivAt_id' _).const_mul (2 * lv)).const_add 1).add_const (lv ^ 2)) (by positivity)
  rw [hder.deriv]
  ring

end SmallOverlapSlopesOfTheHydrogen
